import Mathlib

/-!
# Boundary values of the escape probability of an etch product in a blind hole

The tungsten side wall of a cylindrical blind hole of diameter d releases an etch product. The molecules collide only with the hole's surfaces. At each wall collision they redeposit with probability β or are re-emitted by the cosine law. The inert floor reflects them specularly, and molecules that cross the mouth do not return.

L is the depth of the hole, x is the depth of release, from the mouth (x = 0) to the floor (x = L), and lam is the decay length d/√(3β). To leading order in small β and d/L at fixed L/lam, the model gives the escape probability P(x) = cosh((L − x)/lam)/cosh(L/lam). The theorems take this expression as given, with L and lam positive, and check its boundary conditions at the mouth and the floor.
-/

open Real

namespace BoundaryValuesOfTheEscapeProbability

/-- The escape probability P(x) = cosh((L − x)/lam)/cosh(L/lam) equals 1 at the mouth of the hole, x = 0. -/
theorem escape_probability_eq_one_at_mouth (L lam : ℝ) (hL : 0 < L) (hlam : 0 < lam) :
    cosh ((L - 0) / lam) / cosh (L / lam) = 1 := by
  field_simp
  ring

/-- The derivative of the escape probability P(x) with respect to the release depth x vanishes at the floor, x = L. -/
theorem escape_probability_deriv_eq_zero_at_floor (L lam : ℝ) (hL : 0 < L) (hlam : 0 < lam) :
    deriv (fun x ↦ cosh ((L - x) / lam) / cosh (L / lam)) L = 0 := by
  have hder : HasDerivAt (fun x ↦ cosh ((L - x) / lam) / cosh (L / lam)) _ L :=
    (((hasDerivAt_id' _).const_sub L).div_const lam).cosh.div_const (cosh (L / lam))
  rw [hder.deriv]
  norm_num

end BoundaryValuesOfTheEscapeProbability
